import Mathlib

/-!
# Dispersion binding of a uniform sphere above a half-space

A rigid sphere of radius r lies in vacuum above a solid half-space, with gap g between its lowest point and the surface; z is height above the surface. The bodies consist of centres with uniform number densities n₁ (sphere) and n₂ (solid), interacting additively by the London law −C/distance⁶. A = π²Cn₁n₂ is the Hamaker constant. One centre at height z has energy −πCn₂/(6z³). Summing over horizontal discs gives the energy E = −(A/6)∫(z−g)(g+2r−z)/z³ dz, from g to g+2r, and the binding energy B = −E. Forces count positive away from the solid. With x = r/g, the growth exponent ν = ∂lnB/∂lnr at fixed g and A obeys 1/ν = ∫₀¹[u(1+2x)/(1+2xu)]² du, where u is a dimensionless integration variable. These integral formulas are taken as given; the theorems prove algebra and calculus steps.
-/

open Real

namespace DispersionBindingOfAUniformSphere

/-- The squared radius r² − (z−g−r)² of the sphere's horizontal disc at height z equals (z−g)(g+2r−z), the product of the disc's distances from the bottom and the top of the sphere. -/
theorem disc_radius_squared_factors (z r g : ℝ) (hz : 0 < z) (hr : 0 < r) (hg : 0 < g) :
    r ^ 2 - (z - g - r) ^ 2 = (z - g) * (g + 2 * r - z) := by
  ring

/-- For z > 0, the function G(z) = −ln(z/g) − (2g+2r)/z + (g+2r)g/(2z²) has the z-derivative (z−g)(g+2r−z)/z³, the integrand of the energy sum over discs. -/
theorem antiderivative_of_disc_energy_integrand (z r g : ℝ) (hz : 0 < z) (hr : 0 < r) (hg : 0 < g) :
    deriv (fun z ↦ (-log (z / g)) - (2 * g + 2 * r) / z + (g + 2 * r) * g / (2 * z ^ 2)) z = (z - g) * (g + 2 * r - z) / z ^ 3 := by
  have hder : HasDerivAt (fun z ↦ (-log (z / g)) - (2 * g + 2 * r) / z + (g + 2 * r) * g / (2 * z ^ 2)) _ z :=
    ((((hasDerivAt_id' _).div_const g).log (by positivity)).fun_neg.fun_sub ((hasDerivAt_const _ (2 * g + 2 * r)).fun_div (hasDerivAt_id' _) (by positivity))).fun_add ((hasDerivAt_const _ ((g + 2 * r) * g)).fun_div (((hasDerivAt_id' _).fun_pow 2).const_mul 2) (by positivity))
  rw [hder.deriv]
  field_simp
  ring

/-- At the top of the sphere, z = g+2r, the antiderivative G takes the value −ln((g+2r)/g) − 1 − g/(2(g+2r)). -/
theorem antiderivative_at_top_of_sphere (r g : ℝ) (hr : 0 < r) (hg : 0 < g) :
    (-log ((g + 2 * r) / g)) - (2 * g + 2 * r) / (g + 2 * r) + (g + 2 * r) * g / (2 * (g + 2 * r) ^ 2) = (-log ((g + 2 * r) / g)) - 1 - g / (2 * (g + 2 * r)) := by
  field_simp
  ring

/-- For the energy E = −(A/6)[r/g + r/(g+2r) + ln(g/(g+2r))], the force −∂E/∂g on the sphere equals −2Ar³/(3g²(g+2r)²). -/
theorem force_from_gap_derivative_of_energy (r g A : ℝ) (hr : 0 < r) (hg : 0 < g) (hA : 0 < A) :
    -deriv (fun g ↦ (-A) / 6 * (r / g + r / (g + 2 * r) + log (g / (g + 2 * r)))) g = (-2) * A * r ^ 3 / (3 * g ^ 2 * (g + 2 * r) ^ 2) := by
  have hder : HasDerivAt (fun g ↦ (-A) / 6 * (r / g + r / (g + 2 * r) + log (g / (g + 2 * r)))) _ g :=
    ((((hasDerivAt_const _ r).fun_div (hasDerivAt_id' _) (by positivity)).fun_add ((hasDerivAt_const _ r).fun_div ((hasDerivAt_id' _).add_const (2 * r)) (by positivity))).fun_add (((hasDerivAt_id' _).fun_div ((hasDerivAt_id' _).add_const (2 * r)) (by positivity)).log (by positivity))).const_mul ((-A) / 6)
  rw [hder.deriv]
  field_simp
  ring

/-- The sphere's volume 4πr³/3 times the binding energy per volume at height z, (π/(6z³))·A/π², equals 2Ar³/(9z³). This is the binding energy of all its centres gathered at height z. -/
theorem binding_energy_of_centres_gathered_at_one_height (z r A : ℝ) (hz : 0 < z) (hr : 0 < r) (hA : 0 < A) :
    4 * π * r ^ 3 / 3 * π / (6 * z ^ 3) * A / π ^ 2 = 2 * A * r ^ 3 / (9 * z ^ 3) := by
  field_simp
  ring

/-- For positive x and u, the function u(1+2x)/(1+2xu), whose square is the integrand of 1/ν, has the derivative 2u(1−u)/(1+2xu)² with respect to the size ratio x. -/
theorem size_ratio_derivative_of_exponent_kernel (x u : ℝ) (hx : 0 < x) (hu : 0 < u) :
    deriv (fun x ↦ u * (1 + 2 * x) / (1 + 2 * x * u)) x = 2 * u * (1 - u) / (1 + 2 * x * u) ^ 2 := by
  have hder : HasDerivAt (fun x ↦ u * (1 + 2 * x) / (1 + 2 * x * u)) _ x :=
    ((((hasDerivAt_id' _).const_mul 2).const_add 1).const_mul u).fun_div ((((hasDerivAt_id' _).const_mul 2).mul_const u).const_add 1) (by positivity)
  rw [hder.deriv]
  ring

end DispersionBindingOfAUniformSphere
